import Mathlib

/-!
# Linear damping of a bosonic mode: one-photon Wigner function and cat-state coherence

A bosonic mode undergoes linear Lindblad damping with energy decay rate g in a reservoir of mean occupation n. At time t the transmission is η = exp(−g·t), written eT or et. Further, vT is v = (2n+1)(1−η), sgT and sgE are σ = η+v, and qT and qE are q = 2η/σ. The Wigner function is a rescaled initial quasiprobability with ordering parameter s = −v/η.

For an initial one-photon state, W1E is the Wigner function at phase-space radius r = |α|. For an even cat state, a superposition of coherent states ±β, both b and bb denote the initial amplitude β. Its coherence, the relative height of the interference fringes, is taken as given: C = exp[−2β²(1−η/σ)], with initial decay rate Γ. For 2β² > 1, t_c is the time at which C reaches 1/e, and GamTc is Γ·t_c.
-/

open Real

namespace LinearDampingOfABosonicMode

/-- The width parameter σ = η + v equals 1 + 2n(1−η). -/
theorem width_parameter_in_terms_of_transmission (t g n eT vT sgT : ℝ) (ht : 0 < t) (hg : 0 < g) (hn : 0 < n) (eeT : eT = exp ((-g) * t))
    (evT : vT = (2 * n + 1) * (1 - eT)) (esgT : sgT = eT + vT) :
    sgT = 1 + 2 * n * (1 - eT) := by
  subst esgT evT eeT
  ring

/-- The parameter q = 2η/σ equals 2/(1 + v/η), that is 2/(1−s) with the ordering parameter s = −v/η. -/
theorem q_in_terms_of_ordering_parameter (t g n eT vT sgT qT : ℝ) (ht : 0 < t) (hg : 0 < g) (hn : 0 < n) (hne : sgT ≠ 0)
    (hne1 : 1 + vT / eT ≠ 0) (eeT : eT = exp ((-g) * t)) (evT : vT = (2 * n + 1) * (1 - eT))
    (esgT : sgT = eT + vT) (eqT : qT = 2 * eT / sgT) :
    qT = 2 / (1 + vT / eT) := by
  subst eqT esgT evT eeT
  field_simp

/-- Applying 1 + η·d/du to the Gaussian exp(−r²/u)/(πu) at u = σ/2 gives the damped one-photon Wigner function (2/(πσ))·exp(−2r²/σ)·(1 − q + 2q·r²/σ). -/
theorem one_photon_wigner_from_gaussian_derivative (n r et sgE qE W1E : ℝ) (hn : 0 < n) (hr : 0 < r) (het : 0 < et) (hne : sgE ≠ 0)
    (hne1 : π * sgE ≠ 0) (hne2 : π * (sgE / 2) ≠ 0) (hne3 : sgE / 2 ≠ 0)
    (esgE : sgE = et + (2 * n + 1) * (1 - et)) (eqE : qE = 2 * et / sgE)
    (eW1E : W1E = 2 / (π * sgE) * exp ((-2) * r ^ 2 / sgE) * (1 - qE + qE * 2 * r ^ 2 / sgE)) :
    exp ((-r ^ 2) / (sgE / 2)) / (π * (sgE / 2)) + et * deriv (fun u ↦ exp ((-r ^ 2) / u) / (π * u)) (sgE / 2) = W1E := by
  subst eW1E eqE esgE
  have hder : HasDerivAt (fun u ↦ exp ((-r ^ 2) / u) / (π * u)) _ ((et + (2 * n + 1) * (1 - et)) / 2) :=
    ((hasDerivAt_const _ (-r ^ 2)).fun_div (hasDerivAt_id' _) (by positivity)).exp.fun_div ((hasDerivAt_id' _).const_mul π) (by positivity)
  rw [hder.deriv]
  field_simp
  ring

/-- The initial decay rate of the cat coherence, Γ = −(dC/dt)/C at t = 0, equals 2(2n+1)·g·β². -/
theorem cat_coherence_initial_decay_rate (g n b : ℝ) (hg : 0 < g) (hn : 0 < n) (hb : 0 < b)
    (hne : exp ((-g) * 0) + (2 * n + 1) * (1 - exp ((-g) * 0)) ≠ 0) :
    (-deriv (fun t ↦ exp ((-2) * b ^ 2 * (1 - exp ((-g) * t) / (exp ((-g) * t) + (2 * n + 1) * (1 - exp ((-g) * t)))))) 0) / exp ((-2) * b ^ 2 * (1 - exp ((-g) * 0) / (exp ((-g) * 0) + (2 * n + 1) * (1 - exp ((-g) * 0))))) = 2 * (2 * n + 1) * g * b ^ 2 := by
  have hder : HasDerivAt (fun t ↦ exp ((-2) * b ^ 2 * (1 - exp ((-g) * t) / (exp ((-g) * t) + (2 * n + 1) * (1 - exp ((-g) * t)))))) _ 0 :=
    (((((hasDerivAt_id' _).const_mul (-g)).exp.fun_div (((hasDerivAt_id' _).const_mul (-g)).exp.fun_add ((((hasDerivAt_id' _).const_mul (-g)).exp.const_sub 1).const_mul (2 * n + 1))) (by positivity)).const_sub 1).const_mul ((-2) * b ^ 2)).exp
  rw [hder.deriv]
  simp
  ring

/-- At reservoir occupation n = 0, the cat coherence reduces to exp[−2β²(1−η)]. -/
theorem cat_coherence_at_zero_occupation (b et : ℝ) (hb : 0 < b) (het : 0 < et) (hne : et + (2 * 0 + 1) * (1 - et) ≠ 0) :
    exp ((-2) * b ^ 2 * (1 - et / (et + (2 * 0 + 1) * (1 - et)))) = exp ((-2) * b ^ 2 * (1 - et)) := by
  ring

/-- At η = 1/[1 + 1/((2n+1)(2β²−1))], with nonzero denominators, the exponent 2β²(1−η/σ) equals 1, which corresponds to C = 1/e. -/
theorem transmission_at_which_coherence_exponent_is_one (n bb : ℝ) (hn : 0 < n) (hbb : 0 < bb)
    (hne : 1 / (1 + 1 / ((2 * n + 1) * (2 * bb ^ 2 - 1))) + (2 * n + 1) * (1 - 1 / (1 + 1 / ((2 * n + 1) * (2 * bb ^ 2 - 1)))) ≠ 0)
    (hne1 : 1 + 1 / ((2 * n + 1) * (2 * bb ^ 2 - 1)) ≠ 0)
    (hne2 : (2 * n + 1) * (2 * bb ^ 2 - 1) ≠ 0) :
    2 * bb ^ 2 * (1 - 1 / (1 + 1 / ((2 * n + 1) * (2 * bb ^ 2 - 1))) / (1 / (1 + 1 / ((2 * n + 1) * (2 * bb ^ 2 - 1))) + (2 * n + 1) * (1 - 1 / (1 + 1 / ((2 * n + 1) * (2 * bb ^ 2 - 1)))))) = 1 := by
  grind

/-- With ε = 1/(2β²−1) and 2β² ≠ 1, the expression Γ·t_c = 2(2n+1)β²·ln[1 + 1/((2n+1)(2β²−1))] equals (2n+1)(1+ε)·ln[1 + ε/(2n+1)]/ε. -/
theorem initial_rate_times_coherence_time_rewritten (n bb GamTc : ℝ) (hn : 0 < n) (hbb : 0 < bb) (hne : (2 * n + 1) * (2 * bb ^ 2 - 1) ≠ 0)
    (hne1 : 1 / (2 * bb ^ 2 - 1) ≠ 0) (hne2 : 2 * bb ^ 2 - 1 ≠ 0)
    (eGamTc : GamTc = 2 * (2 * n + 1) * bb ^ 2 * log (1 + 1 / ((2 * n + 1) * (2 * bb ^ 2 - 1)))) :
    (2 * n + 1) * (1 + 1 / (2 * bb ^ 2 - 1)) * log (1 + 1 / (2 * bb ^ 2 - 1) / (2 * n + 1)) / (1 / (2 * bb ^ 2 - 1)) = GamTc := by
  subst eGamTc
  field_simp
  ring

end LinearDampingOfABosonicMode
